import Mathlib

/-!
# Slope of the substrate curvature during coalescence of film islands

A thin film of silver islands grows on an elastic substrate. By Stoney's relation, Kk equals the film force per unit width, where k is the curvature and K a substrate constant. In the model, isolated islands are stress-free, joined islands carry the stress σc through their whole height, and new material takes the stress of the island it lands on.

Here tf is the film thickness, ta the thickness at which coalescence starts, and tw the width of the thickness interval over which it runs, so it ends at ta + tw. Within this interval the joined area fraction phq is assumed to be φ = 3u² − 2u³, with u = (tf − ta)/tw. Then Kk = σc·tf·φ. The theorems compute the derivative of tf·φ with respect to tf, which in this interval is the curvature slope dk/dtf in units of σc/K.
-/

open Real

namespace SlopeOfTheSubstrateCurvatureDuring

/-- The derivative of thickness times joined fraction with respect to the thickness tf is the joined fraction phq plus 6·tf·u(1 − u)/tw, where u = (tf − ta)/tw. -/
theorem deriv_thickness_mul_joined_fraction (tf ta tw phq : ℝ) (htf : 0 < tf) (hta : 0 < ta) (htw : 0 < tw)
    (ephq : phq = 3 * ((tf - ta) / tw) ^ 2 - 2 * ((tf - ta) / tw) ^ 3) :
    deriv (fun tf ↦ tf * (3 * ((tf - ta) / tw) ^ 2 - 2 * ((tf - ta) / tw) ^ 3)) tf = phq + 6 * tf * ((tf - ta) / tw) * (1 - (tf - ta) / tw) / tw := by
  subst ephq
  have hder : HasDerivAt (fun tf ↦ tf * (3 * ((tf - ta) / tw) ^ 2 - 2 * ((tf - ta) / tw) ^ 3)) _ tf :=
    (hasDerivAt_id' _).fun_mul ((((((hasDerivAt_id' _).sub_const ta).div_const tw).fun_pow 2).const_mul 3).fun_sub (((((hasDerivAt_id' _).sub_const ta).div_const tw).fun_pow 3).const_mul 2))
  rw [hder.deriv]
  ring

/-- Halfway through coalescence, at the thickness ta + tw/2, the derivative of thickness times joined fraction with respect to thickness equals 1/2 + 3(ta + tw/2)/(2·tw). -/
theorem deriv_thickness_mul_joined_fraction_at_midpoint (ta tw : ℝ) (hta : 0 < ta) (htw : 0 < tw) :
    deriv (fun tf ↦ tf * (3 * ((tf - ta) / tw) ^ 2 - 2 * ((tf - ta) / tw) ^ 3)) (ta + tw / 2) = 1 / 2 + 3 * (ta + tw / 2) / (2 * tw) := by
  have hder : HasDerivAt (fun tf ↦ tf * (3 * ((tf - ta) / tw) ^ 2 - 2 * ((tf - ta) / tw) ^ 3)) _ (ta + tw / 2) :=
    (hasDerivAt_id' _).fun_mul ((((((hasDerivAt_id' _).sub_const ta).div_const tw).fun_pow 2).const_mul 3).fun_sub (((((hasDerivAt_id' _).sub_const ta).div_const tw).fun_pow 3).const_mul 2))
  rw [hder.deriv]
  grind

/-- At the end of coalescence, at the thickness ta + tw, the derivative of thickness times the joined-fraction polynomial with respect to thickness equals 1. -/
theorem deriv_thickness_mul_joined_fraction_at_end_eq_one (ta tw : ℝ) (hta : 0 < ta) (htw : 0 < tw) :
    deriv (fun tf ↦ tf * (3 * ((tf - ta) / tw) ^ 2 - 2 * ((tf - ta) / tw) ^ 3)) (ta + tw) = 1 := by
  have hder : HasDerivAt (fun tf ↦ tf * (3 * ((tf - ta) / tw) ^ 2 - 2 * ((tf - ta) / tw) ^ 3)) _ (ta + tw) :=
    (hasDerivAt_id' _).fun_mul ((((((hasDerivAt_id' _).sub_const ta).div_const tw).fun_pow 2).const_mul 3).fun_sub (((((hasDerivAt_id' _).sub_const ta).div_const tw).fun_pow 3).const_mul 2))
  rw [hder.deriv]
  grind

end SlopeOfTheSubstrateCurvatureDuring
